import Mathlib

/-!
# Energies of two non-orthogonal SCF determinants at equivalence (Δ = 0)

Two real, normalised self-consistent-field determinants A and B have overlap S = ⟨A|B⟩, with |S| < 1, and Hamiltonian matrix elements H_AA, H_BB, H_AB. Define the mean energy Ē = (H_AA + H_BB)/2, the half-difference Δ = (H_AA − H_BB)/2 and the effective coupling K = H_AB − SĒ. The two energies in the space of A and B are taken as given:

E± = Ē + K(−S ± √(1 + η²))/(1 − S²), with η = Δ√(1 − S²)/|K|.

Equivalent determinants have Δ = 0, so Ē = H_AA. The theorems evaluate E± there, for K < 0 and S > 0. In them, Ebar is Ē, sv is S, Ks is K, ks is −K = |K|, and Habs is H_AB with its sign. The literal factor 0 under the square root is the value of Δ.
-/

open Real

namespace EnergiesOfTwoNonOrthogonalScf

/-- For negative coupling K and positive overlap S with S² ≠ 1, the expression for E₊ at Δ = 0 equals (Ē + H_AB)/(1 + S). -/
theorem plus_energy_at_equivalence (Ebar ks sv Ks Habs : ℝ) (hks : 0 < ks) (hsv : 0 < sv) (hne : 1 - sv ^ 2 ≠ 0)
    (eKs : Ks = -ks) (eHabs : Habs = Ks + sv * Ebar) :
    Ebar + (-ks) * ((-sv) + √(1 + (0 * √(1 - sv ^ 2) / ks) ^ 2)) / (1 - sv ^ 2) = (Ebar + Habs) / (1 + sv) := by
  subst eHabs eKs
  grind

/-- For negative coupling K and positive overlap S with S² ≠ 1, the expression for E₋ at Δ = 0 equals (Ē − H_AB)/(1 − S). -/
theorem minus_energy_at_equivalence (Ebar ks sv Ks Habs : ℝ) (hks : 0 < ks) (hsv : 0 < sv) (hne : 1 - sv ^ 2 ≠ 0)
    (hne1 : 1 - sv ≠ 0) (eKs : Ks = -ks) (eHabs : Habs = Ks + sv * Ebar) :
    Ebar + (-ks) * ((-sv) - √(1 + (0 * √(1 - sv ^ 2) / ks) ^ 2)) / (1 - sv ^ 2) = (Ebar - Habs) / (1 - sv) := by
  subst eHabs eKs
  grind

end EnergiesOfTwoNonOrthogonalScf
